import Mathlib

/-!
# Stochastic resonance in the two-state model

A system hops between wells at ±xm over a barrier ΔU, with noise strength Dn, under a force Af·cos th, where th = W·t and W is the angular frequency. The right/left well has population (1±mm)/2 and is left at the rate r·exp(∓ep·cos th). Here ep = Af·xm/Dn, y = ΔU/Dn, and r = ν·exp(−y) is the unforced hopping rate with constant prefactor ν. In the last theorem, r denotes ν instead.

eta is the strength of a modulation common to both rates. Where z appears, it scales ep, eta and mm together, so the population difference is z·mm.

The weak-force response amplitude x̄ = (Af·xm²/Dn)·2r/√(4r²+W²) and the two-sided noise background 4r·xm²/(4r²+W²) at W are taken as given. The signal-to-noise ratio is the weight πx̄²/2 of the spectral line at +W divided by this background.
-/

open Real

namespace StochasticResonanceInTheTwoState

/-- Twice the net probability current from the left well to the right, which in the master equation is the rate of change of the population difference mm, equals 2r·sinh(ep·cos th) − 2r·cosh(ep·cos th)·mm. -/
theorem twice_net_hopping_current_eq_sinh_cosh (r th ep mm : ℝ) (hr : 0 < r) :
    2 * (r * exp (ep * cos th) * (1 - mm) / 2 - r * exp ((-ep) * cos th) * (1 + mm) / 2) = 2 * r * sinh (ep * cos th) - 2 * r * cosh (ep * cos th) * mm := by
  simp only [Real.sinh_eq, Real.cosh_eq, Real.tanh_eq_sinh_div_cosh]
  field_simp
  ring

/-- With both rates multiplied by exp(z·eta·cos th), the right-hand side of the master equation has the derivative 2r·ep·cos th − 2r·mm with respect to z at z = 0. This first-order term does not contain eta. -/
theorem linearised_master_equation_independent_of_common_modulation (r th ep eta mm : ℝ) (hr : 0 < r) :
    deriv (fun z ↦ exp (z * eta * cos th) * (2 * r * sinh (z * ep * cos th) - 2 * r * cosh (z * ep * cos th) * z * mm)) 0 = 2 * r * ep * cos th - 2 * r * mm := by
  have hder : HasDerivAt (fun z ↦ exp (z * eta * cos th) * (2 * r * sinh (z * ep * cos th) - 2 * r * cosh (z * ep * cos th) * z * mm)) _ 0 :=
    (((hasDerivAt_id' _).mul_const eta).mul_const (cos th)).exp.fun_mul (((((hasDerivAt_id' _).mul_const ep).mul_const (cos th)).sinh.const_mul (2 * r)).fun_sub ((((((hasDerivAt_id' _).mul_const ep).mul_const (cos th)).cosh.const_mul (2 * r)).fun_mul (hasDerivAt_id' _)).mul_const mm))
  rw [hder.deriv]
  simp
  ring

/-- The line weight πx̄²/2 divided by the noise background at the driving frequency equals (π/2)·r·(Af·xm/Dn)², which does not contain W. -/
theorem signal_to_noise_ratio_independent_of_drive_frequency (r W xm Dn Af : ℝ) (hr : 0 < r) (hW : 0 < W) (hxm : 0 < xm) (hDn : 0 < Dn) (hAf : 0 < Af) :
    π / 2 * (Af * xm ^ 2 / Dn * 2 * r / √(4 * r ^ 2 + W ^ 2)) ^ 2 / (4 * r * xm ^ 2 / (4 * r ^ 2 + W ^ 2)) = π / 2 * r * (Af * xm / Dn) ^ 2 := by
  field_simp
  rw [Real.sq_sqrt (by positivity)]
  ring

/-- For y > 0, the logarithm of y²·exp(−y), the noise-dependent factor of the signal-to-noise ratio, has the derivative 2/y − 1 with respect to y = ΔU/Dn. -/
theorem log_derivative_of_signal_to_noise_ratio (y : ℝ) (hy : 0 < y) :
    deriv (fun y ↦ log (y ^ 2 * exp (-y))) y = 2 / y - 1 := by
  have hder : HasDerivAt (fun y ↦ log (y ^ 2 * exp (-y))) _ y :=
    (((hasDerivAt_id' _).fun_pow 2).fun_mul (hasDerivAt_id' _).fun_neg.exp).log (by positivity)
  rw [hder.deriv]
  field_simp
  ring

/-- With r here the rate prefactor, so that the hopping rate is r·exp(−y), the response amplitude is proportional to y·r·exp(−y)/√(4r²·exp(−2y) + W²). For y > 0, the logarithm of this expression has the derivative 1/y − W²/(4r²·exp(−2y) + W²) with respect to y. -/
theorem log_derivative_of_response_amplitude (r W y : ℝ) (hr : 0 < r) (hW : 0 < W) (hy : 0 < y) :
    deriv (fun y ↦ log (y * r * exp (-y) / √(4 * r ^ 2 * exp ((-2) * y) + W ^ 2))) y = 1 / y - W ^ 2 / (4 * r ^ 2 * exp ((-2) * y) + W ^ 2) := by
  have hder : HasDerivAt (fun y ↦ log (y * r * exp (-y) / √(4 * r ^ 2 * exp ((-2) * y) + W ^ 2))) _ y :=
    ((((hasDerivAt_id' _).mul_const r).fun_mul (hasDerivAt_id' _).fun_neg.exp).fun_div (((((hasDerivAt_id' _).const_mul (-2)).exp.const_mul (4 * r ^ 2)).add_const (W ^ 2)).sqrt (by positivity)) (by positivity)).log (by positivity)
  rw [hder.deriv]
  field_simp
  rw [Real.sq_sqrt (by positivity)]
  ring

end StochasticResonanceInTheTwoState
